import Mathlib

/-!
# Conductance of a long capillary leak around the Knudsen minimum

A single gas leaks through a long round capillary of radius a under a small pressure difference. Its conductance divided by the free-molecular conductance is G, and x = a/λ is the capillary radius divided by the mean free path λ at the mean pressure. Knudsen's interpolation is taken as a premise: G = A x + (1 + B x)/(1 + D x), with positive constants A, B and D. The term A x is the viscous contribution, and B and D are the coefficients of x in the numerator and denominator of the fraction. The positive number g sets D = B + A(1 + g)², which expresses the condition D − B > A for a conductance minimum at positive x. S = 1 + g is the square root of (D − B)/A.
-/

open Real

namespace ConductanceOfALongCapillaryLeak

/-- The conductance ratio G equals the viscous term A x plus a constant B/D and a term (1 − B/D)/(1 + D x). -/
theorem conductance_ratio_eq_divided_form (A B g x D G : ℝ) (hA : 0 < A) (hB : 0 < B) (hg : 0 < g) (hx : 0 < x)
    (eD : D = B + A * (1 + g) ^ 2) (eG : G = A * x + (1 + B * x) / (1 + D * x)) :
    G = A * x + B / D + (1 - B / D) / (1 + D * x) := by
  subst eG eD
  field_simp
  ring

/-- The derivative of the conductance ratio with respect to x = a/λ is A − (D − B)/(1 + D x)². -/
theorem deriv_conductance_ratio (A B g x D : ℝ) (hA : 0 < A) (hB : 0 < B) (hg : 0 < g) (hx : 0 < x)
    (eD : D = B + A * (1 + g) ^ 2) :
    deriv (fun x ↦ A * x + (1 + B * x) / (1 + (B + A * (1 + g) ^ 2) * x)) x = A - (D - B) / (1 + D * x) ^ 2 := by
  subst eD
  have hder : HasDerivAt (fun x ↦ A * x + (1 + B * x) / (1 + (B + A * (1 + g) ^ 2) * x)) _ x :=
    ((hasDerivAt_id' _).const_mul A).fun_add ((((hasDerivAt_id' _).const_mul B).const_add 1).fun_div (((hasDerivAt_id' _).const_mul (B + A * (1 + g) ^ 2)).const_add 1) (by positivity))
  rw [hder.deriv]
  ring

/-- At a/λ = (S² − 1)/D, the interpolated conductance equals the free-molecular conductance. -/
theorem conductance_ratio_eq_one_at_return_point (A B g D S : ℝ) (hA : 0 < A) (hB : 0 < B) (hg : 0 < g)
    (hne : 1 + (B + A * (1 + g) ^ 2) * ((S ^ 2 - 1) / D) ≠ 0) (eD : D = B + A * (1 + g) ^ 2)
    (eS : S = 1 + g) :
    A * ((S ^ 2 - 1) / D) + (1 + B * ((S ^ 2 - 1) / D)) / (1 + (B + A * (1 + g) ^ 2) * ((S ^ 2 - 1) / D)) = 1 := by
  subst eS eD
  field_simp
  ring

end ConductanceOfALongCapillaryLeak
